import Mathlib

/-!
# Pressure sensitivities of the nitrogen activity on iron in a plasma

Iron faces ideal gases N and N₂ at its own temperature, with fixed pressures w1 and w2. Premises: two independent reversible channels, N ⇌ N(ad) and N₂ ⇌ 2 N(ad), coverage-independent coefficients, no nitride, and no net uptake by the solid.

The nitrogen activity A is the square root of the N₂ pressure that would be in equilibrium with the surface nitrogen. Ks is the equilibrium value of w1²/w2. The rate coefficients u1 (N) and u2 (N₂) are each a sticking probability divided by √(2π·m·k_B·T), with particle mass m and temperature T.

By detailed balance, the net uptakes of atoms and molecules are J₁ = u1·(w1 − √Ks·A) and J₂ = u2·(w2 − A²). The theorems take A as the positive root of the steady-state condition J₁ + 2J₂ = 0:
A = (√(u1²·Ks + 8·u2·(u1·w1 + 2·u2·w2)) − u1·√Ks)/(4·u2).
Ds abbreviates 4·u2·A² + u1·√Ks·A.
-/

open Real

namespace PressureSensitivitiesOfTheNitrogenActivity

/-- The logarithmic sensitivity of the steady-state nitrogen activity to the pressure of atomic nitrogen, (w1/A)·∂A/∂w1 at fixed w2, u1, u2 and Ks, equals u1·w1/Ds. -/
theorem activity_log_sensitivity_to_atomic_pressure (u1 u2 w1 w2 Ks A Ds : ℝ) (hu1 : 0 < u1) (hu2 : 0 < u2) (hw1 : 0 < w1) (hw2 : 0 < w2)
    (hKs : 0 < Ks) (hne : A ≠ 0) (hne1 : Ds ≠ 0)
    (eA : A = (√(u1 ^ 2 * Ks + 8 * u2 * (u1 * w1 + 2 * u2 * w2)) - u1 * √Ks) / (4 * u2))
    (eDs : Ds = 4 * u2 * A ^ 2 + u1 * √Ks * A) :
    w1 * deriv (fun w1 ↦ (√(u1 ^ 2 * Ks + 8 * u2 * (u1 * w1 + 2 * u2 * w2)) - u1 * √Ks) / (4 * u2)) w1 / A = u1 * w1 / Ds := by
  subst eDs eA
  have hder : HasDerivAt (fun w1 ↦ (√(u1 ^ 2 * Ks + 8 * u2 * (u1 * w1 + 2 * u2 * w2)) - u1 * √Ks) / (4 * u2)) _ w1 :=
    (((((((hasDerivAt_id' _).const_mul u1).add_const (2 * u2 * w2)).const_mul (8 * u2)).const_add (u1 ^ 2 * Ks)).sqrt (by positivity)).sub_const (u1 * √Ks)).div_const (4 * u2)
  rw [hder.deriv]
  grind

/-- The logarithmic sensitivity of the steady-state nitrogen activity to the N₂ pressure, (w2/A)·∂A/∂w2 at fixed w1, u1, u2 and Ks, equals 2·u2·w2/Ds. -/
theorem activity_log_sensitivity_to_molecular_pressure (u1 u2 w1 w2 Ks A Ds : ℝ) (hu1 : 0 < u1) (hu2 : 0 < u2) (hw1 : 0 < w1) (hw2 : 0 < w2)
    (hKs : 0 < Ks) (hne : A ≠ 0) (hne1 : Ds ≠ 0)
    (eA : A = (√(u1 ^ 2 * Ks + 8 * u2 * (u1 * w1 + 2 * u2 * w2)) - u1 * √Ks) / (4 * u2))
    (eDs : Ds = 4 * u2 * A ^ 2 + u1 * √Ks * A) :
    w2 * deriv (fun w2 ↦ (√(u1 ^ 2 * Ks + 8 * u2 * (u1 * w1 + 2 * u2 * w2)) - u1 * √Ks) / (4 * u2)) w2 / A = 2 * u2 * w2 / Ds := by
  subst eDs eA
  have hder : HasDerivAt (fun w2 ↦ (√(u1 ^ 2 * Ks + 8 * u2 * (u1 * w1 + 2 * u2 * w2)) - u1 * √Ks) / (4 * u2)) _ w2 :=
    (((((((hasDerivAt_id' _).const_mul (2 * u2)).const_add (u1 * w1)).const_mul (8 * u2)).const_add (u1 ^ 2 * Ks)).sqrt (by positivity)).sub_const (u1 * √Ks)).div_const (4 * u2)
  rw [hder.deriv]
  grind

end PressureSensitivitiesOfTheNitrogenActivity
